import Mathlib

/-!
# Magnetic field term in Mott variable-range hopping

Holes hop between acceptors in doped silicon in a weak magnetic field B, in Mott's variable-range regime. The resistance of a pair of sites grows exponentially with its hopping exponent. The field squeezes the localised states and, for a hop of length r perpendicular to it, raises this exponent by a·r³/(12·lam⁴). This form is a premise here and holds for a ≪ r ≪ lam²/a. The decay length of the amplitude on one acceptor is a, and lam is the magnetic length, with lam² = ħ/(eB) in SI units. The zero-field percolation threshold of the hopping exponent is xi, and s = 2r/(a·xi) is the scaled hop length. To bound the shift of the threshold, s³ is compared with linear functions of s.
-/

open Real

namespace MagneticFieldTermInMottVariable

/-- For a hop of length a·xi·s/2 perpendicular to the field, the increase of the hopping exponent equals (a/lam)⁴·xi³·s³/96. -/
theorem transverse_exponent_increase_in_scaled_hop_length (a s lam xi : ℝ) (ha : 0 < a) (hs : 0 < s) (hlam : 0 < lam) (hxi : 0 < xi) :
    a * (a * xi * s / 2) ^ 3 / (12 * lam ^ 4) = (a / lam) ^ 4 * xi ^ 3 * s ^ 3 / 96 := by
  ring

/-- The cube of the scaled hop length s exceeds the linear function 27s/16 − 27/32 by exactly (s − 3/4)²(s + 3/2). -/
theorem scaled_hop_cube_minus_line_touching_at_three_quarters (s : ℝ) (hs : 0 < s) :
    s ^ 3 - 27 * s / 16 + 27 / 32 = (s - 3 / 4) ^ 2 * (s + 3 / 2) := by
  ring

/-- The cube of the scaled hop length s exceeds the linear function 3s/4 − 1/4 by exactly (s − 1/2)²(s + 1). -/
theorem scaled_hop_cube_minus_line_touching_at_one_half (s : ℝ) (hs : 0 < s) :
    s ^ 3 - 3 * s / 4 + 1 / 4 = (s - 1 / 2) ^ 2 * (s + 1) := by
  ring

end MagneticFieldTermInMottVariable
